import Mathlib

/-!
# Landau-Zener shuttling along a row of quantum dots: sensitivity of error and transit time

An electron is shuttled along quantum dots by n detuning sweeps. Each transfer is assumed to fail with the Landau-Zener probability P = exp(−Λ), Λ = 2πy²/(hb·x), where x is the sweep rate, hb is ħ and y is the tunnel coupling (in the last theorem, y is Λ itself). The summed failure is S = nP.

Setting S equal to the error budget ee gives a transit time T ∝ n·ln(n/ee)/y² at fixed sweep range. At fixed register length L, the coupling is assumed proportional to exp(−d/ℓ), with pitch d = L/n and decay length ℓ; q is L/ℓ, and n is treated as continuous.

Multiplying the coupling by a Gaussian factor of mean 1 and variance s gives the mean failure probability ⟨P⟩ = exp(−Λ/(1+2Λs))/√(1+2Λs), with Λ taken at the mean coupling.
-/

open Real

namespace LandauZenerShuttlingAlongARow

/-- The logarithmic derivative of the summed failure with respect to the sweep rate x equals the Landau-Zener exponent: x·∂(ln n − Λ)/∂x = Λ. -/
theorem log_slope_of_summed_failure_in_sweep_rate (x y hb n : ℝ) (hx : 0 < x) (hy : 0 < y) (hhb : 0 < hb) (hn : 0 < n) :
    x * deriv (fun x ↦ log n - 2 * π * y ^ 2 / (hb * x)) x = 2 * π * y ^ 2 / (hb * x) := by
  have hder : HasDerivAt (fun x ↦ log n - 2 * π * y ^ 2 / (hb * x)) _ x :=
    ((hasDerivAt_const _ (2 * π * y ^ 2)).fun_div ((hasDerivAt_id' _).const_mul hb) (by positivity)).const_sub (log n)
  rw [hder.deriv]
  field_simp
  ring

/-- The logarithmic derivative of the summed failure with respect to the tunnel coupling y is minus twice the Landau-Zener exponent: y·∂(ln n − Λ)/∂y = −2Λ. -/
theorem log_slope_of_summed_failure_in_coupling (x y hb n : ℝ) (hx : 0 < x) (hy : 0 < y) (hhb : 0 < hb) (hn : 0 < n) :
    y * deriv (fun y ↦ log n - 2 * π * y ^ 2 / (hb * x)) y = (-2) * (2 * π * y ^ 2 / (hb * x)) := by
  have hder : HasDerivAt (fun y ↦ log n - 2 * π * y ^ 2 / (hb * x)) _ y :=
    ((((hasDerivAt_id' _).fun_pow 2).const_mul (2 * π)).div_const (hb * x)).const_sub (log n)
  rw [hder.deriv]
  ring

/-- At fixed register length, with ln T given up to a constant by ln n + ln ln(n/ee) + 2q/n and with ln(n/ee) ≠ 0, the derivative of ln T with respect to ln n is 1 + 1/ln(n/ee) − 2q/n. Here q/n is the pitch divided by the decay length. -/
theorem log_slope_of_transit_time_in_transfer_number_at_fixed_length (q ee n : ℝ) (hq : 0 < q) (hee : 0 < ee) (hn : 0 < n) (hne : log (n / ee) ≠ 0) :
    n * deriv (fun n ↦ log n + log (log (n / ee)) + 2 * q / n) n = 1 + 1 / log (n / ee) - 2 * q / n := by
  have hder : HasDerivAt (fun n ↦ log n + log (log (n / ee)) + 2 * q / n) _ n :=
    (((hasDerivAt_id' _).log (by positivity)).fun_add ((((hasDerivAt_id' _).div_const ee).log (by positivity)).log hne)).fun_add ((hasDerivAt_const _ (2 * q)).fun_div (hasDerivAt_id' _) (by positivity))
  rw [hder.deriv]
  field_simp
  ring

/-- With y the Landau-Zener exponent at the mean coupling, the derivative of ln⟨P⟩ = −y/(1+2ys) − ½·ln(1+2ys) with respect to the relative variance s of the coupling is 2y² − y at s = 0. -/
theorem slope_of_log_mean_failure_in_variance_at_zero_scatter (y : ℝ) (hy : 0 < y) (hne : 1 + 2 * y * 0 ≠ 0) :
    deriv (fun s ↦ (-y) / (1 + 2 * y * s) - log (1 + 2 * y * s) / 2) 0 = 2 * y ^ 2 - y := by
  have hder : HasDerivAt (fun s ↦ (-y) / (1 + 2 * y * s) - log (1 + 2 * y * s) / 2) _ 0 :=
    ((hasDerivAt_const _ (-y)).fun_div (((hasDerivAt_id' _).const_mul (2 * y)).const_add 1) (by positivity)).fun_sub (((((hasDerivAt_id' _).const_mul (2 * y)).const_add 1).log (by positivity)).div_const 2)
  rw [hder.deriv]
  ring

end LandauZenerShuttlingAlongARow
